import Mathlib

/-!
# Threshold step of a single electron stored on a floating island

A conducting island couples to a control gate through capacitance Cp and to an equipotential channel through capacitance Cb. Electrostatics is classical and linear, without direct gate–channel capacitance. Here q is the elementary charge, m or n the island's number of excess electrons (treated as real), Vg the gate potential, ps the channel surface potential, VF = (Cp·Vg+Cb·ps−m·q)/(Cp+Cb) the island potential, and ka = Cp/(Cp+Cb) the gate coupling ratio. The gate charge is Cp·(Vg−VF), the channel charge Cb·(ps−VF). Derivatives are taken in m or Vg, with the other and ps fixed. WN is the work to move one electron from channel to island at fixed Vg and ps, starting from occupation n. The threshold is the Vg at which ps reaches a prescribed value; its shift q/Cp per electron and the formula for WN are taken as given. The island holds one electron with probability f, otherwise none.
-/

open Real

namespace ThresholdStepOfASingleElectron

/-- With the island potential VF, the charges on the island's sides of the two capacitors add up to the stored charge −m·q. -/
theorem island_potential_satisfies_gauss_law (q Cp Cb Vg ps m VF : ℝ) (hq : 0 < q) (hCp : 0 < Cp) (hCb : 0 < Cb)
    (eVF : VF = (Cp * Vg + Cb * ps - m * q) / (Cp + Cb)) :
    Cp * (VF - Vg) + Cb * (VF - ps) = (-m) * q := by
  subst eVF
  field_simp
  ring

/-- At fixed gate and channel potentials, the island potential changes by −q/(Cp+Cb) per added electron. -/
theorem island_potential_change_per_electron (q Cp Cb Vg ps m : ℝ) (hq : 0 < q) (hCp : 0 < Cp) (hCb : 0 < Cb) :
    deriv (fun m ↦ (Cp * Vg + Cb * ps - m * q) / (Cp + Cb)) m = (-q) / (Cp + Cb) := by
  have hder : HasDerivAt (fun m ↦ (Cp * Vg + Cb * ps - m * q) / (Cp + Cb)) _ m :=
    (((hasDerivAt_id' _).mul_const q).const_sub (Cp * Vg + Cb * ps)).div_const (Cp + Cb)
  rw [hder.deriv]
  ring

/-- At fixed gate and channel potentials, the gate charge changes by ka·q per added electron. -/
theorem gate_charge_change_per_electron (q Cp Cb Vg ps m ka : ℝ) (hq : 0 < q) (hCp : 0 < Cp) (hCb : 0 < Cb)
    (eka : ka = Cp / (Cp + Cb)) :
    deriv (fun m ↦ Cp * (Vg - (Cp * Vg + Cb * ps - m * q) / (Cp + Cb))) m = ka * q := by
  subst eka
  have hder : HasDerivAt (fun m ↦ Cp * (Vg - (Cp * Vg + Cb * ps - m * q) / (Cp + Cb))) _ m :=
    (((((hasDerivAt_id' _).mul_const q).const_sub (Cp * Vg + Cb * ps)).div_const (Cp + Cb)).const_sub Vg).const_mul Cp
  rw [hder.deriv]
  ring

/-- At fixed gate and channel potentials, the channel charge changes by (1−ka)·q per added electron. -/
theorem channel_charge_change_per_electron (q Cp Cb Vg ps m ka : ℝ) (hq : 0 < q) (hCp : 0 < Cp) (hCb : 0 < Cb)
    (eka : ka = Cp / (Cp + Cb)) :
    deriv (fun m ↦ Cb * (ps - (Cp * Vg + Cb * ps - m * q) / (Cp + Cb))) m = (1 - ka) * q := by
  subst eka
  have hder : HasDerivAt (fun m ↦ Cb * (ps - (Cp * Vg + Cb * ps - m * q) / (Cp + Cb))) _ m :=
    (((((hasDerivAt_id' _).mul_const q).const_sub (Cp * Vg + Cb * ps)).div_const (Cp + Cb)).const_sub ps).const_mul Cb
  rw [hder.deriv]
  field_simp
  ring

/-- At fixed occupation and channel potential, the derivative of the island potential with respect to Vg, times the gate step q/Cp, equals q/(Cp+Cb). -/
theorem island_potential_change_for_gate_step (q Cp Cb Vg ps m : ℝ) (hq : 0 < q) (hCp : 0 < Cp) (hCb : 0 < Cb) :
    deriv (fun Vg ↦ (Cp * Vg + Cb * ps - m * q) / (Cp + Cb)) Vg * q / Cp = q / (Cp + Cb) := by
  have hder : HasDerivAt (fun Vg ↦ (Cp * Vg + Cb * ps - m * q) / (Cp + Cb)) _ Vg :=
    ((((hasDerivAt_id' _).const_mul Cp).add_const (Cb * ps)).sub_const (m * q)).div_const (Cp + Cb)
  rw [hder.deriv]
  field_simp

/-- At fixed occupation and channel potential, the derivative of the gate charge with respect to Vg, times the gate step q/Cp, equals (1−ka)·q. -/
theorem gate_charge_change_for_gate_step (q Cp Cb Vg ps m ka : ℝ) (hq : 0 < q) (hCp : 0 < Cp) (hCb : 0 < Cb)
    (eka : ka = Cp / (Cp + Cb)) :
    deriv (fun Vg ↦ Cp * (Vg - (Cp * Vg + Cb * ps - m * q) / (Cp + Cb))) Vg * q / Cp = (1 - ka) * q := by
  subst eka
  have hder : HasDerivAt (fun Vg ↦ Cp * (Vg - (Cp * Vg + Cb * ps - m * q) / (Cp + Cb))) _ Vg :=
    ((hasDerivAt_id' _).fun_sub (((((hasDerivAt_id' _).const_mul Cp).add_const (Cb * ps)).sub_const (m * q)).div_const (Cp + Cb))).const_mul Cp
  rw [hder.deriv]
  field_simp

/-- At fixed occupation and channel potential, the derivative of the channel charge with respect to Vg, times the gate step q/Cp, equals −(1−ka)·q. -/
theorem channel_charge_change_for_gate_step (q Cp Cb Vg ps m ka : ℝ) (hq : 0 < q) (hCp : 0 < Cp) (hCb : 0 < Cb)
    (eka : ka = Cp / (Cp + Cb)) :
    deriv (fun Vg ↦ Cb * (ps - (Cp * Vg + Cb * ps - m * q) / (Cp + Cb))) Vg * q / Cp = (-(1 - ka)) * q := by
  subst eka
  have hder : HasDerivAt (fun Vg ↦ Cb * (ps - (Cp * Vg + Cb * ps - m * q) / (Cp + Cb))) _ Vg :=
    ((((((hasDerivAt_id' _).const_mul Cp).add_const (Cb * ps)).sub_const (m * q)).div_const (Cp + Cb)).const_sub ps).const_mul Cb
  rw [hder.deriv]
  field_simp
  ring

/-- At the same gate and channel potentials, the work to add an electron at occupation n+1 exceeds the work WN at occupation n by q²/(Cp+Cb). -/
theorem successive_addition_works_differ_by_charging_energy (q Cp Cb Vg ps n WN : ℝ) (hq : 0 < q) (hCp : 0 < Cp) (hCb : 0 < Cb)
    (eWN : WN = q / (Cp + Cb) * ((n + 1 / 2) * q - Cp * (Vg - ps))) :
    q / (Cp + Cb) * ((n + 1 + 1 / 2) * q - Cp * (Vg - ps)) - WN = q ^ 2 / (Cp + Cb) := by
  subst eWN
  ring

/-- The work to add an electron at occupation n is zero at the gate potential Vg = ps + (n+1/2)·q/Cp. -/
theorem addition_work_vanishes_at_half_integer_gate_voltage (q Cp Cb ps n : ℝ) (hq : 0 < q) (hCp : 0 < Cp) (hCb : 0 < Cb) :
    q / (Cp + Cb) * ((n + 1 / 2) * q - Cp * (ps + (n + 1 / 2) * q / Cp - ps)) = 0 := by
  field_simp
  ring

/-- A threshold shift that equals q/Cp with probability f and zero otherwise has the variance f·(1−f)·(q/Cp)² about its mean f·q/Cp. -/
theorem threshold_variance_for_two_state_occupation (q Cp f : ℝ) (hq : 0 < q) (hCp : 0 < Cp) (hf : 0 < f) :
    f * (q / Cp - f * q / Cp) ^ 2 + (1 - f) * (f * q / Cp) ^ 2 = f * (1 - f) * (q / Cp) ^ 2 := by
  ring

/-- The occupation variance f·(1−f) equals 1/4 minus the square of the deviation of f from 1/2. -/
theorem occupation_variance_eq_quarter_minus_square (f : ℝ) (hf : 0 < f) :
    f * (1 - f) = 1 / 4 - (f - 1 / 2) ^ 2 := by
  ring

end ThresholdStepOfASingleElectron
